import Mathlib

/-!
# Peak fields and error sensitivities of a superjunction diode

A superjunction diode has alternating, fully depleted n and p pillars (width ws, length Ls, permittivity es, doping N, charge density ±qN) between equipotential planes y = ±Ls/2; x runs laterally from an n pillar's centre. nu is a Fourier index, E0s = qN·ws/(2·es) the lateral field scale, and ks stands for 8G/π² (G: Catalan's constant).

In the field comparison, a is the vertical field scale E_v = voltage/Ls. Full depletion is taken to mean E_v ≥ ks·E0s; under this condition, long pillars have their peak field on an end face. Breakdown occurs when this reaches the critical field E_c.

In the sensitivity theorems, a is instead q times several diodes' mean doping, Vs their mean breakdown voltage, and rs the area-specific pillar resistance at that doping. The inferred critical field is E_c = Vs/Ls + ks·a·ws/(2·es), the inferred electron mobility μ = 2·Ls/(a·rs).
-/

open Real

namespace PeakFieldsAndErrorSensitivitiesOf

/-- For x > 0, the Fourier term of index nu in the potential of the pillar charge, taken without its alternating sign, has the y-derivative 8·E0s/(π²·nu²)·cos(nu·π·x/ws)·tanh(nu·π·Ls/(2·ws)) at the end face y = −Ls/2. -/
theorem potential_harmonic_y_derivative_at_end_face (x ws Ls nu E0s : ℝ) (hx : 0 < x) (hws : 0 < ws) (hLs : 0 < Ls) (hnu : 0 < nu)
    (hE0s : 0 < E0s) :
    deriv (fun y ↦ 8 * E0s * ws / (π ^ 3 * nu ^ 3) * cos (nu * π * x / ws) * (1 - cosh (nu * π * y / ws) / cosh (nu * π * Ls / (2 * ws)))) ((-Ls) / 2) = 8 * E0s / (π ^ 2 * nu ^ 2) * cos (nu * π * x / ws) * tanh (nu * π * Ls / (2 * ws)) := by
  have hder : HasDerivAt (fun y ↦ 8 * E0s * ws / (π ^ 3 * nu ^ 3) * cos (nu * π * x / ws) * (1 - cosh (nu * π * y / ws) / cosh (nu * π * Ls / (2 * ws)))) _ ((-Ls) / 2) :=
    (((((hasDerivAt_id' _).const_mul (nu * π)).div_const ws).cosh.div_const (cosh (nu * π * Ls / (2 * ws)))).const_sub 1).const_mul (8 * E0s * ws / (π ^ 3 * nu ^ 3) * cos (nu * π * x / ws))
  rw [hder.deriv]
  simp only [Real.sinh_eq, Real.cosh_eq, Real.tanh_eq_sinh_div_cosh]
  field_simp
  ring

/-- With a the vertical field scale, the square of the long-pillar end-face peak field, (a + ks·E0s)², minus the square of the junction-wall peak field, a² + E0s², equals E0s·(2·ks·a − (1 − ks²)·E0s). -/
theorem end_face_and_junction_field_squared_difference (a ks E0s : ℝ) (ha : 0 < a) (hks : 0 < ks) (hE0s : 0 < E0s) :
    (a + ks * E0s) ^ 2 - (a ^ 2 + E0s ^ 2) = E0s * (2 * ks * a - (1 - ks ^ 2) * E0s) := by
  ring

/-- With a equal to q times the mean doping and the other parameters fixed, the logarithmic sensitivity a·∂(ln E_c)/∂a of the inferred critical field equals f = ks·a·ws/(2·es·E_c), the share of E_c that the pillar charge supplies. -/
theorem critical_field_sensitivity_to_doping_eq_charge_share (a ws Ls es Vs ks : ℝ) (ha : 0 < a) (hws : 0 < ws) (hLs : 0 < Ls) (hes : 0 < es)
    (hVs : 0 < Vs) (hks : 0 < ks) :
    a * deriv (fun a ↦ log (Vs / Ls + ks * a * ws / (2 * es))) a = ks * a * ws / (2 * es) / (Vs / Ls + ks * a * ws / (2 * es)) := by
  have hder : HasDerivAt (fun a ↦ log (Vs / Ls + ks * a * ws / (2 * es))) _ a :=
    (((((hasDerivAt_id' _).const_mul ks).mul_const ws).div_const (2 * es)).const_add (Vs / Ls)).log (by positivity)
  rw [hder.deriv]
  ring

/-- With the other parameters fixed, the logarithmic sensitivity Ls·∂(ln E_c)/∂Ls of the inferred critical field to the pillar length equals −(1 − f), where f = ks·a·ws/(2·es·E_c) is the share of E_c that the pillar charge supplies. -/
theorem critical_field_sensitivity_to_length_eq_neg_voltage_share (a ws Ls es Vs ks : ℝ) (ha : 0 < a) (hws : 0 < ws) (hLs : 0 < Ls) (hes : 0 < es)
    (hVs : 0 < Vs) (hks : 0 < ks) :
    Ls * deriv (fun Ls ↦ log (Vs / Ls + ks * a * ws / (2 * es))) Ls = -(1 - ks * a * ws / (2 * es) / (Vs / Ls + ks * a * ws / (2 * es))) := by
  have hder : HasDerivAt (fun Ls ↦ log (Vs / Ls + ks * a * ws / (2 * es))) _ Ls :=
    (((hasDerivAt_const _ Vs).fun_div (hasDerivAt_id' _) (by positivity)).add_const (ks * a * ws / (2 * es))).log (by positivity)
  rw [hder.deriv]
  field_simp
  ring

/-- The expression 4·ks·ws/(μ·es·E_c²) for the lowest area-specific pillar resistance per unit blocking voltage, evaluated with the inferred μ and E_c, has logarithmic sensitivity 1 to rs when the other parameters are fixed. -/
theorem resistance_limit_sensitivity_to_pillar_resistance_eq_one (a ws Ls es Vs ks rs : ℝ) (ha : 0 < a) (hws : 0 < ws) (hLs : 0 < Ls) (hes : 0 < es)
    (hVs : 0 < Vs) (hks : 0 < ks) (hrs : 0 < rs) :
    rs * deriv (fun rs ↦ log (4 * ks * ws / (2 * Ls / (a * rs) * es * (Vs / Ls + ks * a * ws / (2 * es)) ^ 2))) rs = 1 := by
  have hder : HasDerivAt (fun rs ↦ log (4 * ks * ws / (2 * Ls / (a * rs) * es * (Vs / Ls + ks * a * ws / (2 * es)) ^ 2))) _ rs :=
    ((hasDerivAt_const _ (4 * ks * ws)).fun_div ((((hasDerivAt_const _ (2 * Ls)).fun_div ((hasDerivAt_id' _).const_mul a) (by positivity)).mul_const es).mul_const ((Vs / Ls + ks * a * ws / (2 * es)) ^ 2)) (by positivity)).log (by positivity)
  rw [hder.deriv]
  field_simp
  ring

end PeakFieldsAndErrorSensitivitiesOf
